import Mathlib

/-!
# Two-spring model of a heated plated through-hole: force in the copper and total elastic energy

A copper barrel passes through a laminate core. Both are modelled as linear elastic springs in parallel between two rigid plates that stay parallel, with no external axial force. The assembly is heated from its stress-free state; strains are small and only axial stress is kept.

k1 and k2 are the spring constants of copper and laminate, each Young's modulus times cross-section divided by the core thickness. u1 and u2 are the elongations that copper and laminate would each have on heating if free; both are taken as positive. ustar is the change of the plate distance at force balance, entered as the stiffness-weighted mean (k1·u1 + k2·u2)/(k1 + k2). Tensile force is positive.
-/

open Real

namespace TwoSpringModelOfAHeated

/-- At the plate displacement ustar, the axial force in the copper, k1·(ustar − u1), equals k1·k2/(k1 + k2) times the free elongation of the laminate minus that of the copper. -/
theorem copper_force_from_free_elongation_difference (k1 k2 u1 u2 ustar : ℝ) (hk1 : 0 < k1) (hk2 : 0 < k2) (hu1 : 0 < u1) (hu2 : 0 < u2)
    (eustar : ustar = (k1 * u1 + k2 * u2) / (k1 + k2)) :
    k1 * (ustar - u1) = k1 * k2 * (u2 - u1) / (k1 + k2) := by
  subst eustar
  field_simp
  ring

/-- At the plate displacement ustar, the elastic energy of copper and laminate together equals half of k1·k2/(k1 + k2) times the square of the difference between their free elongations. -/
theorem total_elastic_energy_from_free_elongation_difference (k1 k2 u1 u2 ustar : ℝ) (hk1 : 0 < k1) (hk2 : 0 < k2) (hu1 : 0 < u1) (hu2 : 0 < u2)
    (eustar : ustar = (k1 * u1 + k2 * u2) / (k1 + k2)) :
    k1 * (ustar - u1) ^ 2 / 2 + k2 * (ustar - u2) ^ 2 / 2 = k1 * k2 * (u2 - u1) ^ 2 / (2 * (k1 + k2)) := by
  subst eustar
  field_simp
  ring

end TwoSpringModelOfAHeated
